import Mathlib

/-!
# Constants of two identical parallel fans from flows with one and both running

Two identical fans in parallel drive gas through a duct system. Each running fan raises the pressure by p₀ − b q², where q is its own flow, and the duct loss is R Q², where Q is the total flow. Gas density, fan speed and duct settings stay the same when one fan is stopped and isolated.

Rs is the duct constant R and bs is the fan constant b. r is the total flow with one fan running divided by that with both running, and qs is r². A and B are the measured total flows with one fan and with both fans running, and P is the pressure rise with both running. F and G are the values of b and p₀ inferred from A, B and P. g is a common factor multiplying both flow readings.
-/

open Real

namespace ConstantsOfTwoIdenticalParallelFans

/-- If the squared flow ratio is r² = (R + b/4)/(R + b), then the fan constant is b = 4R(1 − r²)/(4r² − 1). -/
theorem fan_constant_from_duct_constant_and_flow_ratio (Rs bs qs : ℝ) (hRs : 0 < Rs) (hbs : 0 < bs) (hne : 4 * qs - 1 ≠ 0)
    (eqs : qs = (Rs + bs / 4) / (Rs + bs)) :
    4 * Rs * (1 - qs) / (4 * qs - 1) = bs := by
  subst eqs
  grind

/-- For the same squared flow ratio, 3Rr²/(4r² − 1) equals R + b/4, which is p₀ divided by the square of the total flow with both fans running. -/
theorem zero_flow_pressure_coefficient_from_flow_ratio (Rs bs qs : ℝ) (hRs : 0 < Rs) (hbs : 0 < bs) (hne : 4 * qs - 1 ≠ 0)
    (eqs : qs = (Rs + bs / 4) / (Rs + bs)) :
    Rs * 3 * qs / (4 * qs - 1) = Rs + bs / 4 := by
  subst eqs
  grind

/-- Let K = 6r²/((1 − r²)(4r² − 1)), which is −d ln(b/R)/d ln r. Then K − 6 equals 6(2r² − 1)²/((1 − r²)(4r² − 1)). -/
theorem error_amplification_factor_minus_six (r : ℝ) (hr : 0 < r) (hne : (1 - r ^ 2) * (4 * r ^ 2 - 1) ≠ 0) :
    6 * r ^ 2 / ((1 - r ^ 2) * (4 * r ^ 2 - 1)) - 6 = 6 * (2 * r ^ 2 - 1) ^ 2 / ((1 - r ^ 2) * (4 * r ^ 2 - 1)) := by
  grind

/-- If both flow readings are multiplied by the same factor g and the pressure reading is unchanged, the inferred fan constant b is divided by g². -/
theorem inferred_fan_constant_scales_with_inverse_square_of_flow_gain (g A B P F : ℝ) (hg : 0 < g) (hA : 0 < A) (hB : 0 < B) (hP : 0 < P)
    (hne : B ^ 2 * (4 * A ^ 2 - B ^ 2) ≠ 0)
    (hne1 : (g * B) ^ 2 * (4 * (g * A) ^ 2 - (g * B) ^ 2) ≠ 0)
    (eF : F = 4 * P * (B ^ 2 - A ^ 2) / (B ^ 2 * (4 * A ^ 2 - B ^ 2))) :
    4 * P * ((g * B) ^ 2 - (g * A) ^ 2) / ((g * B) ^ 2 * (4 * (g * A) ^ 2 - (g * B) ^ 2)) = F / g ^ 2 := by
  subst eF
  field_simp

/-- If both flow readings are multiplied by the same factor g and the pressure reading is unchanged, the inferred zero-flow fan pressure p₀ stays the same. -/
theorem inferred_zero_flow_pressure_unchanged_by_flow_gain (g A B P G : ℝ) (hg : 0 < g) (hA : 0 < A) (hB : 0 < B) (hP : 0 < P)
    (hne : 4 * A ^ 2 - B ^ 2 ≠ 0) (hne1 : 4 * (g * A) ^ 2 - (g * B) ^ 2 ≠ 0)
    (eG : G = 3 * P * A ^ 2 / (4 * A ^ 2 - B ^ 2)) :
    3 * P * (g * A) ^ 2 / (4 * (g * A) ^ 2 - (g * B) ^ 2) = G := by
  subst eG
  field_simp

end ConstantsOfTwoIdenticalParallelFans
